import Mathlib

/-!
# Kick-out diffusion of gold in silicon under self-interstitial supersaturation

Gold dissolved in silicon is either interstitial and mobile, with concentration cint and diffusivity Dif, or substitutional and immobile, with concentration csub. In the kick-out reaction, an interstitial gold atom takes a lattice site and releases a silicon self-interstitial; the reverse reaction also occurs. The self-interstitial concentration is sig · ceq, where ceq is its equilibrium value and sig the supersaturation ratio. The ratio of substitutional to interstitial gold at sig = 1 is rho.

Dilute mass action and local equilibrium are assumed, with sig constant in time and uniform in space. The total gold concentration cint + csub then diffuses with the effective diffusivity Dif/(1 + rho/sig).
-/

open Real

namespace KickOutDiffusionOfGoldIn

/-- If the substitutional gold concentration follows from mass action at supersaturation sig, the interstitial fraction of the gold is sig/(sig + rho). -/
theorem interstitial_gold_fraction_of_mass_action (rho sig ceq cint csub : ℝ) (hrho : 0 < rho) (hsig : 0 < sig) (hceq : 0 < ceq)
    (hcint : 0 < cint) (ecsub : csub = rho * ceq * cint / (sig * ceq)) :
    cint / (cint + csub) = sig / (sig + rho) := by
  subst ecsub
  field_simp

/-- Leaving interstitial gold out of the total concentration gives the diffusivity Dif · sig/rho. This is larger than the effective diffusivity with both species counted by the factor 1 + sig/rho. -/
theorem diffusivity_overestimate_neglecting_interstitial_gold (rho sig Dif : ℝ) (hrho : 0 < rho) (hsig : 0 < sig) (hDif : 0 < Dif) :
    Dif * sig / rho / (Dif / (1 + rho / sig)) = 1 + sig / rho := by
  field_simp
  ring

/-- The effective diffusivity at supersaturation sig, divided by its value without supersaturation (sig = 1), is sig · (1 + rho)/(sig + rho). -/
theorem effective_diffusivity_ratio_to_no_supersaturation (rho sig Dif : ℝ) (hrho : 0 < rho) (hsig : 0 < sig) (hDif : 0 < Dif) :
    Dif / (1 + rho / sig) / (Dif / (1 + rho)) = sig * (1 + rho) / (sig + rho) := by
  field_simp

/-- Doubling the supersaturation ratio from sig to 2 · sig multiplies the interstitial fraction of the gold by 2 · (sig + rho)/(2 · sig + rho). -/
theorem interstitial_fraction_ratio_on_doubling_supersaturation (rho sig : ℝ) (hrho : 0 < rho) (hsig : 0 < sig) :
    2 * sig / (2 * sig + rho) / (sig / (sig + rho)) = 2 * (sig + rho) / (2 * sig + rho) := by
  field_simp

end KickOutDiffusionOfGoldIn
